import Mathlib

/-!
# Electrostatic pull-in of a plate from the critical point

A rigid plate of area A and mass m hangs on linear springs of total stiffness k, parallel to a fixed electrode at zero-bias gap g. The field between them is uniform and there is no damping. The displacement toward the electrode, divided by g, is u. At static balance the squared voltage is 2kg³/(ε₀A) times u(1 − u)², and it peaks at the critical point u = 1/3, the static pull-in point. From rest there, the voltage jumps to a constant value V above the static pull-in voltage V_PI. The symbol eta is V²/V_PI² − 1, and q is the fraction of the remaining gap 2g/3 that the plate has crossed, so u = 1/3 + 2q/3. Time t is scaled as τ = t√(k/m).
-/

open Real

namespace ElectrostaticPullInOfAPlate

/-- The squared voltage at static balance, in units of 2kg³/(ε₀A), has the derivative (1 − u)(1 − 3u) with respect to the scaled displacement u. -/
theorem deriv_static_balance_voltage_sq (u : ℝ) (hu : 0 < u) :
    deriv (fun u ↦ u * (1 - u) ^ 2) u = (1 - u) * (1 - 3 * u) := by
  have hder : HasDerivAt (fun u ↦ u * (1 - u) ^ 2) _ u :=
    (hasDerivAt_id' _).fun_mul (((hasDerivAt_id' _).const_sub 1).fun_pow 2)
  rw [hder.deriv]
  ring

/-- The scaled acceleration d²q/dτ² due to the spring and electrostatic forces equals half the derivative, with respect to q, of q(q² + eta)/(1 − q), the expression for the squared scaled velocity (dq/dτ)². -/
theorem scaled_acceleration_eq_half_deriv_velocity_sq (q eta : ℝ) (hq : 0 < q) (heta : 0 < eta) (hne : (1 - 1 / 3 - 2 * q / 3) ^ 2 ≠ 0)
    (hne1 : 1 - q ≠ 0) :
    3 / 2 * ((-(1 / 3 + 2 * q / 3)) + 4 / 27 * (1 + eta) / (1 - 1 / 3 - 2 * q / 3) ^ 2) = deriv (fun q ↦ q * (q ^ 2 + eta) / (1 - q)) q / 2 := by
  have hder : HasDerivAt (fun q ↦ q * (q ^ 2 + eta) / (1 - q)) _ q :=
    ((hasDerivAt_id' _).fun_mul (((hasDerivAt_id' _).fun_pow 2).add_const eta)).fun_div ((hasDerivAt_id' _).const_sub 1) hne1
  rw [hder.deriv]
  grind

end ElectrostaticPullInOfAPlate
